import Mathlib

/-!
# Energy–variance extrapolation of configuration-interaction energies

A normalised trial vector for a Hamiltonian H with nondegenerate ground-state energy Eg has energy error da and energy variance da/kap − da². Here kap = M₁/M₂, where M₁ and M₂ are the first and second moments of H − Eg in the vector's normalised component orthogonal to the ground state. This variance formula is taken as given.

Two trial vectors A and B have variances Va and Vb and error-to-variance ratios ra and rb, so their energies are Eg + ra·Va and Eg + rb·Vb. The straight line through their (variance, energy) points is continued to zero variance to estimate Eg.

The method is applied to an electron gas in a periodic cube of side Lb, in Hartree atomic units. There qq is the length of the integer vector labelling a momentum transfer, whose wave number is 2π·qq/Lb.
-/

open Real

namespace EnergyVarianceExtrapolationOfConfigurationInteraction

/-- For positive kap and da, the ratio of the energy error da to the variance da/kap − da² equals kap/(1 − kap·da), provided both denominators are nonzero. -/
theorem error_to_variance_ratio_eq (kap da : ℝ) (hkap : 0 < kap) (hda : 0 < da) (hne : da / kap - da ^ 2 ≠ 0)
    (hne1 : 1 - kap * da ≠ 0) :
    da / (da / kap - da ^ 2) = kap / (1 - kap * da) := by
  field_simp

/-- For distinct positive variances and positive ratios ra and rb, the error of the zero-variance intercept of the line through A and B, divided by the energy error rb·Vb of B, equals (1 − ra/rb)/(1 − Vb/Va). -/
theorem relative_error_of_zero_variance_intercept (Eg Va Vb ra rb : ℝ) (hVa : 0 < Va) (hVb : 0 < Vb) (hra : 0 < ra) (hrb : 0 < rb)
    (hne : Va - Vb ≠ 0) (hne1 : 1 - Vb / Va ≠ 0) :
    ((Va * (Eg + rb * Vb) - Vb * (Eg + ra * Va)) / (Va - Vb) - Eg) / (rb * Vb) = (1 - ra / rb) / (1 - Vb / Va) := by
  field_simp
  ring

/-- For positive Lb and qq, the Coulomb matrix element 4π/(Lb³·k²) at wave number k = 2π·qq/Lb equals 1/(π·Lb·qq²). -/
theorem coulomb_matrix_element_in_periodic_cube (Lb qq : ℝ) (hLb : 0 < Lb) (hqq : 0 < qq) :
    4 * π / (Lb ^ 3 * (2 * π * qq / Lb) ^ 2) = 1 / (π * Lb * qq ^ 2) := by
  field_simp
  ring

end EnergyVarianceExtrapolationOfConfigurationInteraction
